import Mathlib

/-!
# Oxygen balance of a Czochralski silicon melt

A well-mixed silicon melt with oxygen concentration C gains oxygen from its silica crucible at the rate ga·(cs − C), loses gs·C by SiO evaporation into SiO-free gas, and loses kz·qv·C to the growing crystal. Here ga and gs are transport coefficients times wetted and free surface area, cs is the saturation concentration, kz the segregation coefficient (crystal over melt concentration), and qv the melt volume solidified per unit time. Solid and melt have equal densities.

With an oxygen-free silicon feed, the melt volume vm is constant. Then btot = ga + gs + kz·qv, cst = ga·cs/btot is the steady concentration, and ctr is the concentration at time tt after a start at c0. Without feed, the melt volume shrinks at the rate qv, and cbt = ga·cs/(ga + gs + (kz − 1)·qv) is the concentration whose rate of change is momentarily zero.
-/

open Real

namespace OxygenBalanceOfACzochralskiSilicon

/-- In the fed melt, the concentration that relaxes exponentially from c0 towards cst satisfies the oxygen balance: vm times its time derivative equals the crucible supply minus the losses to evaporation and to the crystal. -/
theorem exponential_relaxation_satisfies_oxygen_balance (ga gs kz qv cs vm c0 tt btot cst ctr : ℝ) (hga : 0 < ga) (hgs : 0 < gs) (hkz : 0 < kz)
    (hqv : 0 < qv) (hcs : 0 < cs) (hvm : 0 < vm) (hc0 : 0 < c0) (htt : 0 < tt)
    (ebtot : btot = ga + gs + kz * qv) (ecst : cst = ga * cs / btot)
    (ectr : ctr = cst + (c0 - cst) * exp ((-btot) * tt / vm)) :
    vm * deriv (fun tt ↦ ga * cs / (ga + gs + kz * qv) + (c0 - ga * cs / (ga + gs + kz * qv)) * exp ((-(ga + gs + kz * qv)) * tt / vm)) tt = ga * (cs - ctr) - gs * ctr - kz * qv * ctr := by
  subst ectr ecst ebtot
  have hder : HasDerivAt (fun tt ↦ ga * cs / (ga + gs + kz * qv) + (c0 - ga * cs / (ga + gs + kz * qv)) * exp ((-(ga + gs + kz * qv)) * tt / vm)) _ tt :=
    ((((hasDerivAt_id' _).const_mul (-(ga + gs + kz * qv))).div_const vm).exp.const_mul (c0 - ga * cs / (ga + gs + kz * qv))).const_add (ga * cs / (ga + gs + kz * qv))
  rw [hder.deriv]
  field_simp
  ring

/-- The relative response of the steady melt concentration to the crucible coefficient, (ga/cst)·∂cst/∂ga, equals (gs + kz·qv)/btot. -/
theorem relative_response_of_steady_concentration_to_crucible_coefficient (ga gs kz qv cs btot cst : ℝ) (hga : 0 < ga) (hgs : 0 < gs) (hkz : 0 < kz) (hqv : 0 < qv)
    (hcs : 0 < cs) (ebtot : btot = ga + gs + kz * qv) (ecst : cst = ga * cs / btot) :
    deriv (fun ga ↦ ga * cs / (ga + gs + kz * qv)) ga * ga / cst = (gs + kz * qv) / btot := by
  subst ecst ebtot
  have hder : HasDerivAt (fun ga ↦ ga * cs / (ga + gs + kz * qv)) _ ga :=
    ((hasDerivAt_id' _).mul_const cs).fun_div (((hasDerivAt_id' _).add_const gs).add_const (kz * qv)) (by positivity)
  rw [hder.deriv]
  field_simp
  ring

/-- The relative response of the steady melt concentration to the evaporation coefficient, (gs/cst)·∂cst/∂gs, equals −gs/btot. -/
theorem relative_response_of_steady_concentration_to_evaporation_coefficient (ga gs kz qv cs btot cst : ℝ) (hga : 0 < ga) (hgs : 0 < gs) (hkz : 0 < kz) (hqv : 0 < qv)
    (hcs : 0 < cs) (ebtot : btot = ga + gs + kz * qv) (ecst : cst = ga * cs / btot) :
    deriv (fun gs ↦ ga * cs / (ga + gs + kz * qv)) gs * gs / cst = (-gs) / btot := by
  subst ecst ebtot
  have hder : HasDerivAt (fun gs ↦ ga * cs / (ga + gs + kz * qv)) _ gs :=
    (hasDerivAt_const _ (ga * cs)).fun_div (((hasDerivAt_id' _).const_add ga).add_const (kz * qv)) (by positivity)
  rw [hder.deriv]
  field_simp
  ring

/-- The relative response of the steady melt concentration to the volume solidified per unit time, (qv/cst)·∂cst/∂qv, equals −kz·qv/btot. -/
theorem relative_response_of_steady_concentration_to_growth_rate (ga gs kz qv cs btot cst : ℝ) (hga : 0 < ga) (hgs : 0 < gs) (hkz : 0 < kz) (hqv : 0 < qv)
    (hcs : 0 < cs) (ebtot : btot = ga + gs + kz * qv) (ecst : cst = ga * cs / btot) :
    deriv (fun qv ↦ ga * cs / (ga + gs + kz * qv)) qv * qv / cst = (-kz) * qv / btot := by
  subst ecst ebtot
  have hder : HasDerivAt (fun qv ↦ ga * cs / (ga + gs + kz * qv)) _ qv :=
    (hasDerivAt_const _ (ga * cs)).fun_div (((hasDerivAt_id' _).const_mul kz).const_add (ga + gs)) (by positivity)
  rw [hder.deriv]
  field_simp
  ring

/-- The derivative of the steady oxygen concentration in the crystal, kz·cst, with respect to the segregation coefficient kz equals ga·cs·(ga + gs)/btot². -/
theorem deriv_of_steady_crystal_concentration_in_segregation_coefficient (ga gs kz qv cs btot : ℝ) (hga : 0 < ga) (hgs : 0 < gs) (hkz : 0 < kz) (hqv : 0 < qv)
    (hcs : 0 < cs) (ebtot : btot = ga + gs + kz * qv) :
    deriv (fun kz ↦ kz * (ga * cs / (ga + gs + kz * qv))) kz = ga * cs * (ga + gs) / btot ^ 2 := by
  subst ebtot
  have hder : HasDerivAt (fun kz ↦ kz * (ga * cs / (ga + gs + kz * qv))) _ kz :=
    (hasDerivAt_id' _).fun_mul ((hasDerivAt_const _ (ga * cs)).fun_div (((hasDerivAt_id' _).mul_const qv).const_add (ga + gs)) (by positivity))
  rw [hder.deriv]
  field_simp
  ring

/-- At the melt concentration cbt, the crucible supply minus the losses to evaporation and to the crystal equals −qv·cbt, the rate at which the oxygen content of the unfed melt changes when its volume shrinks at fixed concentration. -/
theorem oxygen_balance_at_stationary_concentration_without_feed (ga gs kz qv cs cbt : ℝ) (hga : 0 < ga) (hgs : 0 < gs) (hkz : 0 < kz) (hqv : 0 < qv)
    (hcs : 0 < cs) (hne : ga + gs + (kz - 1) * qv ≠ 0)
    (ecbt : cbt = ga * cs / (ga + gs + (kz - 1) * qv)) :
    ga * (cs - cbt) - gs * cbt - kz * qv * cbt = (-qv) * cbt := by
  subst ecbt
  field_simp
  ring

/-- For the unfed melt, the derivative of the concentration cbt with respect to the crucible coefficient ga equals cs·(gs + (kz − 1)·qv)/(ga + gs + (kz − 1)·qv)². -/
theorem deriv_of_stationary_concentration_without_feed_in_crucible_coefficient (ga gs kz qv cs : ℝ) (hga : 0 < ga) (hgs : 0 < gs) (hkz : 0 < kz) (hqv : 0 < qv)
    (hcs : 0 < cs) (hne : ga + gs + (kz - 1) * qv ≠ 0)
    (hne1 : (ga + gs + (kz - 1) * qv) ^ 2 ≠ 0) :
    deriv (fun ga ↦ ga * cs / (ga + gs + (kz - 1) * qv)) ga = cs * (gs + (kz - 1) * qv) / (ga + gs + (kz - 1) * qv) ^ 2 := by
  have hder : HasDerivAt (fun ga ↦ ga * cs / (ga + gs + (kz - 1) * qv)) _ ga :=
    ((hasDerivAt_id' _).mul_const cs).fun_div (((hasDerivAt_id' _).add_const gs).add_const ((kz - 1) * qv)) hne
  rw [hder.deriv]
  ring

end OxygenBalanceOfACzochralskiSilicon
